import Mathlib

/-!
# Spin tickling of a ¹H–³¹P pair: state mixing and field dependence of the proton lines

In a J-coupled ¹H–³¹P spin pair, a weak rotating field drives one phosphorus transition, from level r to level s. Relaxation and mixing of the other two levels are neglected. In the rotating frame the r,s block of the Hamiltonian, in frequency units, is ½[[x, y], [y, −x]], where x is the drive frequency minus the transition frequency and y > 0 is the Rabi frequency. Its upper eigenvector is (y, S − x), with S = √(x² + y²).

Each proton line becomes a doublet with offsets (σx ± S)/2, where σ = +1 for the regressively connected line and σ = −1 for the progressively connected one. The symbols gh and gp are the proton and phosphorus gyromagnetic ratios divided by 2π. A local static-field excess z shifts the proton frequency by gh·z and, for a drive resonant at z = 0, gives x = −gp·z.
-/

open Real

namespace SpinTicklingOfAHP

/-- The fraction of level r in the upper eigenstate, y²/(y² + (S − x)²), equals (1 + x/S)/2. -/
theorem upper_eigenstate_fraction_of_r (x y : ℝ) (hy : 0 < y) (hne : y ^ 2 + (√(x ^ 2 + y ^ 2) - x) ^ 2 ≠ 0)
    (hne1 : √(x ^ 2 + y ^ 2) ≠ 0) :
    y ^ 2 / (y ^ 2 + (√(x ^ 2 + y ^ 2) - x) ^ 2) = (1 + x / √(x ^ 2 + y ^ 2)) / 2 := by
  grind

/-- At resonance (z = 0), the frequency of the upper component of the regressive proton doublet has derivative gh − gp/2 with respect to the field excess z. -/
theorem regressive_upper_component_field_slope (y gh gp : ℝ) (hy : 0 < y) (hgh : 0 < gh) (hgp : 0 < gp) :
    deriv (fun z ↦ gh * z + ((-gp) * z + √((gp * z) ^ 2 + y ^ 2)) / 2) 0 = gh - gp / 2 := by
  have hder : HasDerivAt (fun z ↦ gh * z + ((-gp) * z + √((gp * z) ^ 2 + y ^ 2)) / 2) _ 0 :=
    ((hasDerivAt_id' _).const_mul gh).fun_add ((((hasDerivAt_id' _).const_mul (-gp)).fun_add (((((hasDerivAt_id' _).const_mul gp).fun_pow 2).add_const (y ^ 2)).sqrt (by positivity))).div_const 2)
  rw [hder.deriv]
  ring

/-- At resonance (z = 0), the frequency of the lower component of the progressive proton doublet has derivative gh + gp/2 with respect to the field excess z. -/
theorem progressive_lower_component_field_slope (y gh gp : ℝ) (hy : 0 < y) (hgh : 0 < gh) (hgp : 0 < gp) :
    deriv (fun z ↦ gh * z + (gp * z - √((gp * z) ^ 2 + y ^ 2)) / 2) 0 = gh + gp / 2 := by
  have hder : HasDerivAt (fun z ↦ gh * z + (gp * z - √((gp * z) ^ 2 + y ^ 2)) / 2) _ 0 :=
    ((hasDerivAt_id' _).const_mul gh).fun_add ((((hasDerivAt_id' _).const_mul gp).fun_sub (((((hasDerivAt_id' _).const_mul gp).fun_pow 2).add_const (y ^ 2)).sqrt (by positivity))).div_const 2)
  rw [hder.deriv]
  ring

end SpinTicklingOfAHP
